import Mathlib

/-!
# Temperature sensitivity of an ionisation rate coefficient with a linear cross section

Electrons with a Maxwellian velocity distribution ionise atoms at rest. The cross section is zero up to the threshold energy th and above it rises in proportion to the excess energy. The rate coefficient K, the average of cross section times electron speed, is then proportional to √T · (th + 2T) · exp(−th/T). Here T is the electron temperature in energy units (Boltzmann constant times thermodynamic temperature), and b = 1/T is its inverse. The sensitivity ss is the logarithmic derivative d ln K / d ln T at fixed th and fixed slope of the cross section, ss = th/T + 1/2 + 2T/(th + 2T).
-/

open Real

namespace TemperatureSensitivityOfAnIonisationRate

/-- The sensitivity equals the mean energy of the ionising electrons divided by T, minus 3/2. This mean energy, taken immediately before the collision, is th + 2T(th + 3T)/(th + 2T). -/
theorem sensitivity_eq_mean_ionising_energy_div_temperature_sub_three_halves (T th ss : ℝ) (hT : 0 < T) (hth : 0 < th)
    (ess : ss = th / T + 1 / 2 + 2 * T / (th + 2 * T)) :
    (th + 2 * T * (th + 3 * T) / (th + 2 * T)) / T - 3 / 2 = ss := by
  subst ess
  field_simp
  ring

/-- The derivative of the sensitivity with respect to the electron temperature is −th/T² + 2th/(th + 2T)². -/
theorem deriv_sensitivity_wrt_temperature (T th : ℝ) (hT : 0 < T) (hth : 0 < th) :
    deriv (fun T ↦ th / T + 1 / 2 + 2 * T / (th + 2 * T)) T = (-th) / T ^ 2 + 2 * th / (th + 2 * T) ^ 2 := by
  have hder : HasDerivAt (fun T ↦ th / T + 1 / 2 + 2 * T / (th + 2 * T)) _ T :=
    (((hasDerivAt_const _ th).fun_div (hasDerivAt_id' _) (by positivity)).add_const (1 / 2)).fun_add (((hasDerivAt_id' _).const_mul 2).fun_div (((hasDerivAt_id' _).const_mul 2).const_add th) (by positivity))
  rw [hder.deriv]
  ring

/-- The activation energy, which is minus the derivative of ln K with respect to the inverse temperature b, equals th + T/2 + 2T²/(th + 2T) with T = 1/b. -/
theorem activation_energy_from_log_rate_coefficient (th b : ℝ) (hth : 0 < th) (hb : 0 < b) :
    -deriv (fun b ↦ (-3) / 2 * log b + log (2 + th * b) - th * b) b = th + 1 / (2 * b) + 2 / (b ^ 2 * (th + 2 / b)) := by
  have hder : HasDerivAt (fun b ↦ (-3) / 2 * log b + log (2 + th * b) - th * b) _ b :=
    ((((hasDerivAt_id' _).log (by positivity)).const_mul ((-3) / 2)).fun_add ((((hasDerivAt_id' _).const_mul th).const_add 2).log (by positivity))).fun_sub ((hasDerivAt_id' _).const_mul th)
  rw [hder.deriv]
  field_simp
  ring

/-- The logarithmic derivative of K/√T with respect to the electron temperature is the sensitivity minus 1/2. -/
theorem log_deriv_rate_coefficient_div_sqrt_temperature (T th ss : ℝ) (hT : 0 < T) (hth : 0 < th)
    (ess : ss = th / T + 1 / 2 + 2 * T / (th + 2 * T)) :
    T * deriv (fun T ↦ log (th + 2 * T) - th / T) T = ss - 1 / 2 := by
  subst ess
  have hder : HasDerivAt (fun T ↦ log (th + 2 * T) - th / T) _ T :=
    ((((hasDerivAt_id' _).const_mul 2).const_add th).log (by positivity)).fun_sub ((hasDerivAt_const _ th).fun_div (hasDerivAt_id' _) (by positivity))
  rw [hder.deriv]
  field_simp
  ring

end TemperatureSensitivityOfAnIonisationRate
